import Mathlib

/-!
# Radius dependence of the energy of a Frank loop

A circular extrinsic Frank loop is an inserted disc of atoms in an isotropic, linearly elastic crystal. Here r is its radius, gs the stacking-fault energy per unit area, rh the core cutoff, and aa = μb²/[4π(1 − ν)], with shear modulus μ, Burgers vector length b and Poisson ratio ν; log is the natural logarithm. For r much larger than rh, the free energy is taken as F = π·r²·gs + 2π·r·aa·(L − 1), with L = log(4r/rh): fault energy plus elastic self-energy. The loop holds N = πr²b/Ω atoms, where Ω is the atomic volume, so the free energy per added atom is dF/dN = (Ω/b)(gs + aa·L/r). For an ideal dilute solution of self-interstitials in equilibrium with the loop, this equals kT·log S, where S is the supersaturation relative to a flat surface and kT the thermal energy.
-/

open Real

namespace RadiusDependenceOfTheEnergyOf

/-- For positive r, gs, rh and aa, the derivative of the loop's free energy with respect to its radius r is 2π·r·gs + 2π·aa·log(4r/rh). -/
theorem loop_free_energy_deriv_radius (r gs rh aa : ℝ) (hr : 0 < r) (hgs : 0 < gs) (hrh : 0 < rh) (haa : 0 < aa) :
    deriv (fun r ↦ π * r ^ 2 * gs + 2 * π * r * aa * (log (4 * r / rh) - 1)) r = 2 * π * r * gs + 2 * π * aa * log (4 * r / rh) := by
  have hder : HasDerivAt (fun r ↦ π * r ^ 2 * gs + 2 * π * r * aa * (log (4 * r / rh) - 1)) _ r :=
    ((((hasDerivAt_id' _).fun_pow 2).const_mul π).mul_const gs).fun_add ((((hasDerivAt_id' _).const_mul (2 * π)).mul_const aa).fun_mul (((((hasDerivAt_id' _).const_mul 4).div_const rh).log (by positivity)).sub_const 1))
  rw [hder.deriv]
  field_simp
  ring

/-- For positive r, rh and aa, and L = log(4r/rh) ≠ 0, the derivative of aa·L/r with respect to the radius r is −(aa·L/r²)(1 − 1/L). The quantity aa·L/r is the elastic part of the free energy per added atom, divided by Ω/b. -/
theorem elastic_term_deriv_radius (r rh aa : ℝ) (hr : 0 < r) (hrh : 0 < rh) (haa : 0 < aa) (hne : log (4 * r / rh) ≠ 0) :
    deriv (fun r ↦ aa * log (4 * r / rh) / r) r = (-(aa * log (4 * r / rh) / r ^ 2)) * (1 - 1 / log (4 * r / rh)) := by
  have hder : HasDerivAt (fun r ↦ aa * log (4 * r / rh) / r) _ r :=
    (((((hasDerivAt_id' _).const_mul 4).div_const rh).log (by positivity)).const_mul aa).fun_div (hasDerivAt_id' _) (by positivity)
  rw [hder.deriv]
  field_simp
  ring

end RadiusDependenceOfTheEnergyOf
